import Mathlib

/-!
# Decay of a lateral concentration ripple in a uniform gas flow

A gas flows steadily at uniform speed V away from an injector plane and carries a dilute reactant with constant diffusivity D. The concentration varies periodically across the flow. The reactant follows Fick's law and does not react, and the gas column extends without limit downstream. A lateral ripple of wavenumber q (2π divided by its wavelength) then has an amplitude proportional to exp(−a·z), where z is the distance from the injector. The decay rate is a = s − V/(2D), with s = √(V²/(4D²) + q²). P is the factor by which the pressure is multiplied at fixed temperature, composition and total molar flux. For an ideal gas with D inversely proportional to pressure, this turns V into V/P and D into D/P.
-/

open Real

namespace DecayOfALateralConcentrationRipple

/-- The derivative of the ripple's decay rate with respect to the diffusivity D, at fixed flow speed and wavenumber, is a·V/(2D²s). -/
theorem deriv_decay_rate_wrt_diffusivity (V D q s a : ℝ) (hV : 0 < V) (hD : 0 < D) (hq : 0 < q)
    (es : s = √(V ^ 2 / (4 * D ^ 2) + q ^ 2)) (ea : a = s - V / (2 * D)) :
    deriv (fun D ↦ √(V ^ 2 / (4 * D ^ 2) + q ^ 2) - V / (2 * D)) D = a * V / (2 * D ^ 2 * s) := by
  subst ea es
  have hder : HasDerivAt (fun D ↦ √(V ^ 2 / (4 * D ^ 2) + q ^ 2) - V / (2 * D)) _ D :=
    ((((hasDerivAt_const _ (V ^ 2)).fun_div (((hasDerivAt_id' _).fun_pow 2).const_mul 4) (by positivity)).add_const (q ^ 2)).sqrt (by positivity)).fun_sub ((hasDerivAt_const _ V).fun_div ((hasDerivAt_id' _).const_mul 2) (by positivity))
  rw [hder.deriv]
  field_simp
  ring

/-- Dividing the flow speed and the diffusivity by the same pressure factor P leaves the decay rate of a ripple of given wavenumber unchanged. -/
theorem decay_rate_unchanged_by_pressure_factor (V D q P s a : ℝ) (hV : 0 < V) (hD : 0 < D) (hq : 0 < q) (hP : 0 < P)
    (es : s = √(V ^ 2 / (4 * D ^ 2) + q ^ 2)) (ea : a = s - V / (2 * D)) :
    √((V / P) ^ 2 / (4 * (D / P) ^ 2) + q ^ 2) - V / P / (2 * (D / P)) = a := by
  subst ea es
  field_simp

/-- For a ripple with amplitude exp(−a·z), the amplitude of the axial flux, convection plus diffusion, is (V + D·a) times the concentration amplitude at the same depth. -/
theorem axial_flux_amplitude_of_decaying_ripple (z V D q s a : ℝ) (hz : 0 < z) (hV : 0 < V) (hD : 0 < D) (hq : 0 < q)
    (es : s = √(V ^ 2 / (4 * D ^ 2) + q ^ 2)) (ea : a = s - V / (2 * D)) :
    V * exp ((-a) * z) - D * deriv (fun z ↦ exp ((-(√(V ^ 2 / (4 * D ^ 2) + q ^ 2) - V / (2 * D))) * z)) z = (V + D * a) * exp ((-a) * z) := by
  subst ea es
  have hder : HasDerivAt (fun z ↦ exp ((-(√(V ^ 2 / (4 * D ^ 2) + q ^ 2) - V / (2 * D))) * z)) _ z :=
    ((hasDerivAt_id' _).const_mul (-(√(V ^ 2 / (4 * D ^ 2) + q ^ 2) - V / (2 * D)))).exp
  rw [hder.deriv]
  ring

end DecayOfALateralConcentrationRipple
